import Mathlib

/-!
# Lateral field under a CCD gate between two uniform gate potentials

The gates of a CCD touch without gaps in one plane, above a half-space of uniform permittivity whose charge density depends on depth alone. One gate has length L. All gates to its left are at potential V₁, all gates to its right at V₃. At depth z under its centre, the lateral field then has the magnitude |V₃ − V₁| · z/(π(z² + L²/4)). The first three theorems evaluate the factor after |V₃ − V₁| at particular depths.

In the last theorem, a = L/2 is half the gate length, x is the lateral position measured from the gate centre, and the gate is at the mean of V₁ and V₃. The field magnitude is then |V₃ − V₁| · z/(2π) times the edge sum 1/((x − a)² + z²) + 1/((x + a)² + z²).
-/

open Real

namespace LateralFieldUnderACcdGate

/-- At a depth of half the gate length, the lateral field under the gate centre has the magnitude 1/(πL) per unit of |V₃ − V₁|. -/
theorem centre_field_at_half_gate_length (L : ℝ) (hL : 0 < L) :
    L / 2 / (π * ((L / 2) ^ 2 + L ^ 2 / 4)) = 1 / (π * L) := by
  field_simp
  ring

/-- At the depth (2 − √3)L/2, the lateral field under the gate centre has the magnitude 1/(2πL) per unit of |V₃ − V₁|, half of that at depth L/2. -/
theorem centre_field_at_shallow_half_value_depth (L : ℝ) (hL : 0 < L) (hne : π * (((2 - √3) * L / 2) ^ 2 + L ^ 2 / 4) ≠ 0) :
    (2 - √3) * L / 2 / (π * (((2 - √3) * L / 2) ^ 2 + L ^ 2 / 4)) = 1 / (2 * π * L) := by
  grind

/-- At the depth (2 + √3)L/2, the lateral field under the gate centre has the magnitude 1/(2πL) per unit of |V₃ − V₁|, half of that at depth L/2. -/
theorem centre_field_at_deep_half_value_depth (L : ℝ) (hL : 0 < L) :
    (2 + √3) * L / 2 / (π * (((2 + √3) * L / 2) ^ 2 + L ^ 2 / 4)) = 1 / (2 * π * L) := by
  grind

/-- The edge sum at lateral position x minus its value under the gate centre at the same depth equals 2x²(3a² − z² − x²) divided by the product of a² + z² and the squared distances to the two gate edges. -/
theorem edge_sum_minus_centre_value (x z a : ℝ) (hx : 0 < x) (hz : 0 < z) (ha : 0 < a) (hne : (x - a) ^ 2 + z ^ 2 ≠ 0)
    (hne1 : (a ^ 2 + z ^ 2) * ((x - a) ^ 2 + z ^ 2) * ((x + a) ^ 2 + z ^ 2) ≠ 0) :
    1 / ((x - a) ^ 2 + z ^ 2) + 1 / ((x + a) ^ 2 + z ^ 2) - 2 / (a ^ 2 + z ^ 2) = 2 * x ^ 2 * (3 * a ^ 2 - z ^ 2 - x ^ 2) / ((a ^ 2 + z ^ 2) * ((x - a) ^ 2 + z ^ 2) * ((x + a) ^ 2 + z ^ 2)) := by
  field_simp
  ring

end LateralFieldUnderACcdGate
